import Mathlib

/-!
# Group velocities of the spinon and the orbiton in a spin-orbital chain

An infinite antiferromagnetic chain with lattice spacing d has one electron per site, in one of two orbitals. Neighbours exchange spin and orbital together with amplitude J > 0, and a large orbital splitting puts all electrons in the lower orbital at zero temperature. A single orbital flip removes one bond from the ring of remaining spins. Approximating this bond by its average around the ring, and taking the ring in its Bethe-ansatz one-spinon band, makes the excitation energy a constant plus a spinon energy and an orbiton energy.

In each theorem q is the dimensionless momentum (wave number times d) of the particle concerned. In units of J, the spinon energy is π cos q, with q measured from the band top (−π/2 ≤ q ≤ π/2), and the orbiton energy is −2 cos q. Their derivatives with respect to q are the group velocities in units of Jd/ħ.
-/

open Real

namespace GroupVelocitiesOfTheSpinonAnd

/-- The derivative of the spinon dispersion π cos q with respect to the spinon momentum q is −π sin q, the spinon's group velocity in units of Jd/ħ. -/
theorem spinon_group_velocity (q : ℝ) :
    deriv (fun q ↦ π * cos q) q = (-π) * sin q := by
  have hder : HasDerivAt (fun q ↦ π * cos q) _ q :=
    (hasDerivAt_id' _).cos.const_mul π
  rw [hder.deriv]
  ring

/-- The derivative of the orbiton dispersion −2 cos q with respect to the orbiton momentum q is 2 sin q, the orbiton's group velocity in units of Jd/ħ. -/
theorem orbiton_group_velocity (q : ℝ) :
    deriv (fun q ↦ (-2) * cos q) q = 2 * sin q := by
  have hder : HasDerivAt (fun q ↦ (-2) * cos q) _ q :=
    (hasDerivAt_id' _).cos.const_mul (-2)
  rw [hder.deriv]
  ring

end GroupVelocitiesOfTheSpinonAnd
